import Mathlib

/-!
# The truncated Coulomb kernel for exchange

For exchange in a closed-shell crystal (Hartree atomic units), the Coulomb kernel 1/s is set to zero at electron separations s beyond the cutoff radius Rr, chosen so that the supercell has volume 4π·Rr³/3. G is the magnitude of the wave vector; at G = 0 the kernel's Fourier transform is 2π·Rr². The kernel is the potential of a unit point charge, a shell of charge −1 and a double layer, both of radius Rr.

The spherical Bessel functions are j₀(x) = sin x/x and j₁(x) = sin x/x² − cos x/x. For free electrons with Fermi wave number kf, x = kf·s, the density is n = kf³/(3π²), and the truncation error per electron is 3·kf/π times the integral of j₁²/x from kf·Rr to infinity. For a metal with a smooth Fermi surface of area S, the large-Rr error is taken as S/(16π⁴·n·Rr²).
-/

open Real

namespace TheTruncatedCoulombKernelForExchange

/-- The kernel's value 2π·Rr² at G = 0, divided by the supercell volume 4π·Rr³/3, equals 3/(2·Rr). -/
theorem zero_wave_vector_weight (Rr : ℝ) (hRr : 0 < Rr) :
    2 * π * Rr ^ 2 / (4 * π * Rr ^ 3 / 3) = 3 / (2 * Rr) := by
  field_simp
  ring

/-- For x > 0, the derivative of j₀(x)² + j₁(x)² with respect to x is −4·j₁(x)²/x. -/
theorem deriv_sum_of_squared_spherical_bessel (x : ℝ) (hx : 0 < x) :
    deriv (fun x ↦ (sin x / x) ^ 2 + (sin x / x ^ 2 - cos x / x) ^ 2) x = (-4) * (sin x / x ^ 2 - cos x / x) ^ 2 / x := by
  have hder : HasDerivAt (fun x ↦ (sin x / x) ^ 2 + (sin x / x ^ 2 - cos x / x) ^ 2) _ x :=
    (((hasDerivAt_id' _).sin.fun_div (hasDerivAt_id' _) (by positivity)).fun_pow 2).fun_add ((((hasDerivAt_id' _).sin.fun_div ((hasDerivAt_id' _).fun_pow 2) (by positivity)).fun_sub ((hasDerivAt_id' _).cos.fun_div (hasDerivAt_id' _) (by positivity))).fun_pow 2)
  rw [hder.deriv]
  grind

/-- For positive G and Rr, the Fourier transforms of the point charge, 1, of the shell, −j₀(G·Rr), and of the double layer, −Rr·∂j₀(G·Rr)/∂Rr, add up to 1 − cos(G·Rr). -/
theorem source_transforms_sum_to_one_sub_cos (G Rr : ℝ) (hG : 0 < G) (hRr : 0 < Rr) :
    1 - sin (G * Rr) / (G * Rr) - Rr * deriv (fun Rr ↦ sin (G * Rr) / (G * Rr)) Rr = 1 - cos (G * Rr) := by
  have hder : HasDerivAt (fun Rr ↦ sin (G * Rr) / (G * Rr)) _ Rr :=
    ((hasDerivAt_id' _).const_mul G).sin.fun_div ((hasDerivAt_id' _).const_mul G) (by positivity)
  rw [hder.deriv]
  field_simp
  ring

/-- With the Fermi sphere's area S = 4π·kf² and the free-electron density n = kf³/(3π²), the expression S/(16π⁴·n·Rr²) for the asymptotic truncation error equals 3/(4π·kf·Rr²). -/
theorem asymptotic_error_formula_for_fermi_sphere (Rr kf : ℝ) (hRr : 0 < Rr) (hkf : 0 < kf) :
    4 * π * kf ^ 2 / (16 * π ^ 4 * (kf ^ 3 / (3 * π ^ 2)) * Rr ^ 2) = 3 / (4 * π * kf * Rr ^ 2) := by
  field_simp
  ring

end TheTruncatedCoulombKernelForExchange
